import Mathlib

/-!
# Random-defect yield of a die covering several independent blocks

A die covers B equal wafer blocks whose defect densities are independent and gamma distributed with common mean and shape α. At given densities, defects are Poisson distributed. The yield Y is the probability of no defect.

Here u is the die's mean defect count, kk = Bα is the clustering parameter, t = u/kk is the gamma scale of a block's expected count, and x is the same ratio u/kk. The model gives Y = (1 + u/kk)^(−kk) and the count generating function (1 + t(1 − z))^(−kk), with argument z. Derivatives treat kk as continuous; log is the natural logarithm.

For a die shared unequally among three blocks, w1, w2 and 1 − w1 − w2 are its area fractions. The sums S₂ and S₃ of their squares and cubes enter the expansion of log Y in u.
-/

open Real

namespace RandomDefectYieldOfADie

/-- For positive t and z, and with q = t/(1 + t) and 1 − q ≠ 0, the base 1 + t(1 − z) of the generating function equals (1 − qz)/(1 − q). -/
theorem generating_function_base_in_negative_binomial_form (t z : ℝ) (ht : 0 < t) (hz : 0 < z) (hne : 1 - t / (1 + t) ≠ 0) :
    1 + t * (1 - z) = (1 - z * t / (1 + t)) / (1 - t / (1 + t)) := by
  field_simp
  ring

/-- For positive u and kk, the derivative of the log yield −kk·log(1 + u/kk) with respect to kk, at fixed mean count u, is −[log(1 + x) − x/(1 + x)] with x = u/kk. -/
theorem deriv_log_yield_wrt_clustering_parameter (u kk : ℝ) (hu : 0 < u) (hkk : 0 < kk) :
    deriv (fun kk ↦ (-kk) * log (1 + u / kk)) kk = -(log (1 + u / kk) - u / kk / (1 + u / kk)) := by
  have hder : HasDerivAt (fun kk ↦ (-kk) * log (1 + u / kk)) _ kk :=
    (hasDerivAt_id' _).fun_neg.fun_mul ((((hasDerivAt_const _ u).fun_div (hasDerivAt_id' _) (by positivity)).const_add 1).log (by positivity))
  rw [hder.deriv]
  field_simp
  ring

/-- For x > 0, the expression log(1 + x) − x/(1 + x), which is minus the slope of the log yield in kk, has derivative x/(1 + x)² with respect to x. -/
theorem deriv_negated_log_yield_slope_wrt_ratio (x : ℝ) (hx : 0 < x) :
    deriv (fun x ↦ log (1 + x) - x / (1 + x)) x = x / (1 + x) ^ 2 := by
  have hder : HasDerivAt (fun x ↦ log (1 + x) - x / (1 + x)) _ x :=
    (((hasDerivAt_id' _).const_add 1).log (by positivity)).fun_sub ((hasDerivAt_id' _).fun_div ((hasDerivAt_id' _).const_add 1) (by positivity))
  rw [hder.deriv]
  field_simp
  ring

/-- For three area fractions wᵢ given by w1 > 0, w2 > 0 and 1 − w1 − w2, the weighted sum Σ wᵢ(wᵢ − S₂)² equals S₃ − S₂². -/
theorem three_share_weighted_spread_eq_cube_sum_sub_sq_square_sum (w1 w2 : ℝ) (hw1 : 0 < w1) (hw2 : 0 < w2) :
    w1 * (w1 - (w1 ^ 2 + w2 ^ 2 + (1 - w1 - w2) ^ 2)) ^ 2 + w2 * (w2 - (w1 ^ 2 + w2 ^ 2 + (1 - w1 - w2) ^ 2)) ^ 2 + (1 - w1 - w2) * (1 - w1 - w2 - (w1 ^ 2 + w2 ^ 2 + (1 - w1 - w2) ^ 2)) ^ 2 = w1 ^ 3 + w2 ^ 3 + (1 - w1 - w2) ^ 3 - (w1 ^ 2 + w2 ^ 2 + (1 - w1 - w2) ^ 2) ^ 2 := by
  ring

end RandomDefectYieldOfADie
